import Mathlib

/-!
# Flexure function of a stuck beam under tension

A bridge clamped at both ends is stuck in its middle to a flat, rigid substrate. It bends as a uniform Euler–Bernoulli beam with small slopes, with bending stiffness D and constant tension T > 0, both per unit width. Each of its two detached segments has length s. The coordinate z runs from the anchor at z = −s/2 to the peel front at z = s/2. Put k = √(T/D) and u = ks, the dimensionless detached length.

The profile of a segment is modelled as a straight line plus a multiple of the flexure function

g(z) = s·[sinh(kz) − (2z/s)·sinh(ks/2)] / [ks·cosh(ks/2) − 2·sinh(ks/2)].

The dimensionless factor f = u²·tanh(u/2)/(u − 2·tanh(u/2)) is s times the curvature d²g/dz² at the front. The symbol p abbreviates u·coth(u/2) − 2.
-/

open Real

namespace FlexureFunctionOfAStuckBeam

/-- For s > 0 and k > 0, and provided its denominator is nonzero, the flexure function g has slope dg/dz = 1 at the peel front z = s/2. -/
theorem flexure_function_has_unit_slope_at_front (s k : ℝ) (hs : 0 < s) (hk : 0 < k)
    (hne : k * s * cosh (k * s / 2) - 2 * sinh (k * s / 2) ≠ 0) :
    deriv (fun z ↦ s * (sinh (k * z) - 2 * z / s * sinh (k * s / 2)) / (k * s * cosh (k * s / 2) - 2 * sinh (k * s / 2))) (s / 2) = 1 := by
  have hder : HasDerivAt (fun z ↦ s * (sinh (k * z) - 2 * z / s * sinh (k * s / 2)) / (k * s * cosh (k * s / 2) - 2 * sinh (k * s / 2))) _ (s / 2) :=
    ((((hasDerivAt_id' _).const_mul k).sinh.fun_sub ((((hasDerivAt_id' _).const_mul 2).div_const s).mul_const (sinh (k * s / 2)))).const_mul s).div_const (k * s * cosh (k * s / 2) - 2 * sinh (k * s / 2))
  rw [hder.deriv]
  grind

/-- For u > 0, the curvature factor f = u²·tanh(u/2)/(u − 2·tanh(u/2)) equals u²/p with p = u/tanh(u/2) − 2, provided u − 2·tanh(u/2) and p are nonzero. -/
theorem curvature_factor_eq_u_sq_div_p (u f p : ℝ) (hu : 0 < u) (hne : u - 2 * tanh (u / 2) ≠ 0) (hne1 : p ≠ 0)
    (ef : f = u ^ 2 * tanh (u / 2) / (u - 2 * tanh (u / 2))) (ep : p = u / tanh (u / 2) - 2) :
    f = u ^ 2 / p := by
  subst ep ef
  rw [Real.tanh_eq_sinh_div_cosh]
  field_simp

end FlexureFunctionOfAStuckBeam
